import Mathlib

/-!
# Concentration profile of atomic oxygen in an oxide film on silicon

Oxygen atoms diffuse through a planar oxide film of thickness x on silicon. The coordinate z runs from the outer surface, z = 0, to the silicon interface, z = x. The atoms obey Fick's law with uniform diffusivity D and are lost in the oxide at the rate k_r C per unit volume, where C(z) is their concentration. The gas holds the concentration just inside the outer surface at C0. At the interface the atoms react irreversibly at the rate ks C(x) per unit area, so ks is the interface rate constant. The loss length is l = √(D/k_r). The steady profile considered here is

C(z) = C0 [cosh((x − z)/l) + (ks l/D) sinh((x − z)/l)] / [cosh(x/l) + (ks l/D) sinh(x/l)].
-/

open Real

namespace ConcentrationProfileOfAtomicOxygenIn

/-- At the outer surface, z = 0, the concentration profile has the value C0. -/
theorem concentration_at_outer_surface (x l D ks C0 : ℝ) (hx : 0 < x) (hl : 0 < l) (hD : 0 < D) (hks : 0 < ks) (hC0 : 0 < C0) :
    C0 * (cosh ((x - 0) / l) + ks * l / D * sinh ((x - 0) / l)) / (cosh (x / l) + ks * l / D * sinh (x / l)) = C0 := by
  field_simp
  ring

/-- For the concentration profile, the diffusive flux −D dC/dz at the silicon interface, z = x, equals the reaction rate ks C(x) per unit area. -/
theorem diffusive_flux_eq_reaction_rate_at_interface (x l D ks C0 : ℝ) (hx : 0 < x) (hl : 0 < l) (hD : 0 < D) (hks : 0 < ks) (hC0 : 0 < C0) :
    (-D) * deriv (fun z ↦ C0 * (cosh ((x - z) / l) + ks * l / D * sinh ((x - z) / l)) / (cosh (x / l) + ks * l / D * sinh (x / l))) x = ks * (C0 * (cosh ((x - x) / l) + ks * l / D * sinh ((x - x) / l)) / (cosh (x / l) + ks * l / D * sinh (x / l))) := by
  have hder : HasDerivAt (fun z ↦ C0 * (cosh ((x - z) / l) + ks * l / D * sinh ((x - z) / l)) / (cosh (x / l) + ks * l / D * sinh (x / l))) _ x :=
    (((((hasDerivAt_id' _).const_sub x).div_const l).cosh.fun_add ((((hasDerivAt_id' _).const_sub x).div_const l).sinh.const_mul (ks * l / D))).const_mul C0).div_const (cosh (x / l) + ks * l / D * sinh (x / l))
  rw [hder.deriv]
  simp only [Real.sinh_eq, Real.cosh_eq, Real.tanh_eq_sinh_div_cosh]
  field_simp
  ring

end ConcentrationProfileOfAtomicOxygenIn
